import Mathlib

/-!
# Charge sharing, leakage and critical charge of a one-transistor DRAM cell

A DRAM storage node (capacitance cs, potential vs) is read, without leakage, through a constant conductance gg onto a floating bit line (capacitance cb, potential vb). Sharing starts at time t=0 from vs=u and the precharge vb=vp, with time constant ta.

A 1, written at potential v1, is misread if vb−vp after complete sharing is below the amplifier offset vos. With leaked charge ql, the critical charge (the further loss above which reading fails) is cs(v1−vp)−(cs+cb)vos−ql.

Between reads, t counts from the last refresh. The node leaks a constant current i0 and, through conductance gl, an ohmic current to the capacitor plate at fixed potential vpl. Its charge deficit cs(v1−vs) is ls without a strike, and ds after a particle strike removes charge qq at time th.

Capacitances are voltage-independent, and all parameters are taken positive.
-/

open Real

namespace ChargeSharingLeakageAndCriticalCharge

/-- With ta = cs·cb/[gg(cs + cb)], the potentials vb = vp + cs(u − vp)[1 − exp(−t/ta)]/(cs + cb) and vs = vb + (u − vp)exp(−t/ta) satisfy cb·dvb/dt = gg(vs − vb) for t > 0. The bit line gains charge at the rate of the current through the transistor. -/
theorem bit_line_potential_satisfies_charging_equation (t u cs cb gg vp ta vb vs : ℝ) (ht : 0 < t) (hu : 0 < u) (hcs : 0 < cs) (hcb : 0 < cb)
    (hgg : 0 < gg) (hvp : 0 < vp) (eta : ta = cs * cb / (gg * (cs + cb)))
    (evb : vb = vp + cs * (u - vp) * (1 - exp ((-t) / ta)) / (cs + cb))
    (evs : vs = vb + (u - vp) * exp ((-t) / ta)) :
    cb * deriv (fun t ↦ vp + cs * (u - vp) * (1 - exp ((-t) / (cs * cb / (gg * (cs + cb))))) / (cs + cb)) t = gg * (vs - vb) := by
  subst evs evb eta
  have hder : HasDerivAt (fun t ↦ vp + cs * (u - vp) * (1 - exp ((-t) / (cs * cb / (gg * (cs + cb))))) / (cs + cb)) _ t :=
    (((((hasDerivAt_id' _).fun_neg.div_const (cs * cb / (gg * (cs + cb)))).exp.const_sub 1).const_mul (cs * (u - vp))).div_const (cs + cb)).const_add vp
  rw [hder.deriv]
  field_simp
  ring

/-- The expression for the storage-node potential during charge sharing equals u at t = 0. -/
theorem storage_node_potential_initial_value (u cs cb gg vp : ℝ) (hu : 0 < u) (hcs : 0 < cs) (hcb : 0 < cb) (hgg : 0 < gg)
    (hvp : 0 < vp) :
    vp + cs * (u - vp) * (1 - exp ((-0) / (cs * cb / (gg * (cs + cb))))) / (cs + cb) + (u - vp) * exp ((-0) / (cs * cb / (gg * (cs + cb)))) = u := by
  norm_num

/-- The expression for the bit-line potential during charge sharing equals the precharge potential vp at t = 0. -/
theorem bit_line_potential_starts_at_precharge (u cs cb gg vp : ℝ) (hu : 0 < u) (hcs : 0 < cs) (hcb : 0 < cb) (hgg : 0 < gg)
    (hvp : 0 < vp) :
    vp + cs * (u - vp) * (1 - exp ((-0) / (cs * cb / (gg * (cs + cb))))) / (cs + cb) = vp := by
  norm_num

/-- For t > 0, the leaked charge ls = [i0 + gl(v1 − vpl)](cs/gl)[1 − exp(−gl·t/cs)] has a time derivative equal to the total leakage current i0 + gl(v1 − ls/cs − vpl), where v1 − ls/cs is the node potential. -/
theorem leaked_charge_satisfies_leakage_equation (t cs v1 i0 gl vpl ls : ℝ) (ht : 0 < t) (hcs : 0 < cs) (hv1 : 0 < v1) (hi0 : 0 < i0)
    (hgl : 0 < gl) (hvpl : 0 < vpl)
    (els : ls = (i0 + gl * (v1 - vpl)) * (cs / gl) * (1 - exp ((-gl) * t / cs))) :
    deriv (fun t ↦ (i0 + gl * (v1 - vpl)) * (cs / gl) * (1 - exp ((-gl) * t / cs))) t = i0 + gl * (v1 - ls / cs - vpl) := by
  subst els
  have hder : HasDerivAt (fun t ↦ (i0 + gl * (v1 - vpl)) * (cs / gl) * (1 - exp ((-gl) * t / cs))) _ t :=
    ((((hasDerivAt_id' _).const_mul (-gl)).div_const cs).exp.const_sub 1).const_mul ((i0 + gl * (v1 - vpl)) * (cs / gl))
  rw [hder.deriv]
  field_simp
  ring

/-- The derivative of the critical charge with respect to the storage capacitance cs is v1 − vp − vos, with the leaked charge and the other parameters held fixed. -/
theorem critical_charge_deriv_storage_capacitance (cs cb vp v1 vos ql : ℝ) (hcs : 0 < cs) (hcb : 0 < cb) (hvp : 0 < vp) (hv1 : 0 < v1)
    (hvos : 0 < vos) (hql : 0 < ql) :
    deriv (fun cs ↦ cs * (v1 - vp) - (cs + cb) * vos - ql) cs = v1 - vp - vos := by
  have hder : HasDerivAt (fun cs ↦ cs * (v1 - vp) - (cs + cb) * vos - ql) _ cs :=
    (((hasDerivAt_id' _).mul_const (v1 - vp)).fun_sub (((hasDerivAt_id' _).add_const cb).mul_const vos)).sub_const ql
  rw [hder.deriv]
  ring

/-- The derivative of the critical charge with respect to the bit-line capacitance cb is −vos, with the leaked charge and the other parameters held fixed. -/
theorem critical_charge_deriv_bit_line_capacitance (cs cb vp v1 vos ql : ℝ) (hcs : 0 < cs) (hcb : 0 < cb) (hvp : 0 < vp) (hv1 : 0 < v1)
    (hvos : 0 < vos) (hql : 0 < ql) :
    deriv (fun cb ↦ cs * (v1 - vp) - (cs + cb) * vos - ql) cb = -vos := by
  have hder : HasDerivAt (fun cb ↦ cs * (v1 - vp) - (cs + cb) * vos - ql) _ cb :=
    ((((hasDerivAt_id' _).const_add cs).mul_const vos).const_sub (cs * (v1 - vp))).sub_const ql
  rw [hder.deriv]
  ring

/-- The derivative of the critical charge with respect to the amplifier offset vos is −(cs + cb), with the leaked charge and the other parameters held fixed. -/
theorem critical_charge_deriv_amplifier_offset (cs cb vp v1 vos ql : ℝ) (hcs : 0 < cs) (hcb : 0 < cb) (hvp : 0 < vp) (hv1 : 0 < v1)
    (hvos : 0 < vos) (hql : 0 < ql) :
    deriv (fun vos ↦ cs * (v1 - vp) - (cs + cb) * vos - ql) vos = -(cs + cb) := by
  have hder : HasDerivAt (fun vos ↦ cs * (v1 - vp) - (cs + cb) * vos - ql) _ vos :=
    (((hasDerivAt_id' _).const_mul (cs + cb)).const_sub (cs * (v1 - vp))).sub_const ql
  rw [hder.deriv]
  ring

/-- The expression ds = ls + qq·exp[−gl(t − th)/cs] for the charge deficit after a strike, with ls the leaked charge of an unstruck cell, has a time derivative equal to the total leakage current i0 + gl(v1 − ds/cs − vpl). -/
theorem deficit_after_strike_satisfies_leakage_equation (t cs v1 i0 gl vpl qq th ls ds : ℝ) (ht : 0 < t) (hcs : 0 < cs) (hv1 : 0 < v1)
    (hi0 : 0 < i0) (hgl : 0 < gl) (hvpl : 0 < vpl) (hqq : 0 < qq) (hth : 0 < th)
    (els : ls = (i0 + gl * (v1 - vpl)) * (cs / gl) * (1 - exp ((-gl) * t / cs)))
    (eds : ds = ls + qq * exp ((-gl) * (t - th) / cs)) :
    deriv (fun t ↦ (i0 + gl * (v1 - vpl)) * (cs / gl) * (1 - exp ((-gl) * t / cs)) + qq * exp ((-gl) * (t - th) / cs)) t = i0 + gl * (v1 - ds / cs - vpl) := by
  subst eds els
  have hder : HasDerivAt (fun t ↦ (i0 + gl * (v1 - vpl)) * (cs / gl) * (1 - exp ((-gl) * t / cs)) + qq * exp ((-gl) * (t - th) / cs)) _ t :=
    (((((hasDerivAt_id' _).const_mul (-gl)).div_const cs).exp.const_sub 1).const_mul ((i0 + gl * (v1 - vpl)) * (cs / gl))).fun_add (((((hasDerivAt_id' _).sub_const th).const_mul (-gl)).div_const cs).exp.const_mul qq)
  rw [hder.deriv]
  field_simp
  ring

end ChargeSharingLeakageAndCriticalCharge
